import Mathlib

/-!
# Load line and power-added efficiency of a transistor power stage

A field-effect transistor drives a load network from a constant supply voltage Vd, fed through a lossless choke. In tuned class B operation the drain current is Ip·cos th while cos th > 0 and zero otherwise, where th is the phase ωt and Ip the peak current. The network presents the resistance Rs at the fundamental frequency and a short circuit at the higher harmonics. The fundamental current amplitude is Ip/2, so the drain voltage is Vd − (Rs·Ip/2)·cos th.

For the power balance, Po is the average output power delivered to the load, Pd the average power drawn from the supply, and g the power gain, the ratio of Po to the signal input power. The input power is therefore Po/g, and the drain efficiency is Po/Pd.
-/

open Real

namespace LoadLineAndPowerAddedEfficiency

/-- For the drain voltage v = Vd − (Rs·Ip/2)·cos th, the load-line expression 2(Vd − v)/Rs equals Ip·cos th, the drain current during conduction. -/
theorem class_b_load_line (th Ip Vd Rs : ℝ) (hIp : 0 < Ip) (hVd : 0 < Vd) (hRs : 0 < Rs) :
    2 * (Vd - (Vd - Rs * Ip / 2 * cos th)) / Rs = Ip * cos th := by
  field_simp
  ring

/-- The power-added efficiency, which is output power minus input power divided by supply power, equals the drain efficiency times 1 − 1/g. -/
theorem power_added_efficiency_eq_drain_efficiency_mul (Po Pd g : ℝ) (hPo : 0 < Po) (hPd : 0 < Pd) (hg : 0 < g) :
    (Po - Po / g) / Pd = Po / Pd * (1 - 1 / g) := by
  ring

end LoadLineAndPowerAddedEfficiency
